import Mathlib

/-!
# Ge and Si fluxes beneath an advancing oxide

A silicon crystal containing germanium is oxidised at its surface. The oxide interface advances into the crystal at constant speed v and rejects all Ge, while Ge and Si, taken to have equal atomic volumes, interdiffuse with constant coefficient D. Q is the Ge dose, expressed as the thickness of an equivalent layer of pure Ge, and z is the depth below the moving interface. The steady Ge profile is taken as given: prof = (Q v/D) exp(−v z/D) is the atomic fraction of Ge at depth z, and 1 − prof is that of Si. Fluxes are relative to the interface, divided by the density of lattice sites, and positive into the crystal.
-/

open Real

namespace GeAndSiFluxesBeneathAn

/-- For the exponential profile, D times the depth derivative of the Ge fraction plus v times the Ge fraction is zero at every depth z > 0. This sum is the negative of the Ge flux relative to the interface, so that flux vanishes. -/
theorem ge_flux_zero_for_exponential_profile (z v D Q prof : ℝ) (hz : 0 < z) (hv : 0 < v) (hD : 0 < D) (hQ : 0 < Q)
    (eprof : prof = Q * v / D * exp ((-v) * z / D)) :
    D * deriv (fun z ↦ Q * v / D * exp ((-v) * z / D)) z + v * prof = 0 := by
  subst eprof
  have hder : HasDerivAt (fun z ↦ Q * v / D * exp ((-v) * z / D)) _ z :=
    (((hasDerivAt_id' _).const_mul (-v)).div_const D).exp.const_mul (Q * v / D)
  rw [hder.deriv]
  field_simp
  ring

/-- For the exponential profile, the Si flux relative to the interface equals −v at every depth z > 0: Si flows towards the oxide at the rate v. -/
theorem si_flux_eq_neg_interface_speed (z v D Q prof : ℝ) (hz : 0 < z) (hv : 0 < v) (hD : 0 < D) (hQ : 0 < Q)
    (eprof : prof = Q * v / D * exp ((-v) * z / D)) :
    D * deriv (fun z ↦ Q * v / D * exp ((-v) * z / D)) z - v * (1 - prof) = -v := by
  subst eprof
  have hder : HasDerivAt (fun z ↦ Q * v / D * exp ((-v) * z / D)) _ z :=
    (((hasDerivAt_id' _).const_mul (-v)).div_const D).exp.const_mul (Q * v / D)
  rw [hder.deriv]
  field_simp
  ring

end GeAndSiFluxesBeneathAn
